import Mathlib

/-!
# Gate voltage and electron density in graphene

Uniform, grounded graphene at zero temperature, with linear bands and fourfold degeneracy, lies under an ideal metal gate. The gate voltage V > 0 is counted from the Dirac point. The symbol ns is the electron density per area, Cs the oxide capacitance per area, vs the Fermi velocity, qs the elementary charge and hs the reduced Planck constant ħ. The quantum capacitance per area, Cqs = 2·qs²·√ns/(√π·hs·vs), is the derivative of the charge per area Q = qs·ns with respect to the channel voltage.

Differential capacitances in series require dV/dQ = 1/Cs + 1/Cqs. The false voltage balance V = Q/Cs + Q/Cqs treats Cqs as a ratio of charge to voltage. The correct balance gives fr = (√(1 + 2u) − 1)²/2, where fr = ns/nQ is the scaled density, u = Cs·V/(qs·nQ) the scaled gate voltage and nQ = (π/2)(Cs·hs·vs/qs²)².
-/

open Real

namespace GateVoltageAndElectronDensityIn

/-- For the false gate voltage qs·ns/Cs + qs·ns/Cqs, with Cqs varying as √ns, the derivative with respect to ns divided by qs, that is dV/dQ, equals 1/Cs + 1/(2·Cqs). -/
theorem false_voltage_balance_gives_doubled_quantum_capacitance (ns Cs vs qs hs Cqs : ℝ) (hns : 0 < ns) (hCs : 0 < Cs) (hvs : 0 < vs) (hqs : 0 < qs)
    (hhs : 0 < hs) (eCqs : Cqs = 2 * qs ^ 2 * √ns / (√π * hs * vs)) :
    deriv (fun ns ↦ qs * ns / Cs + qs * ns / (2 * qs ^ 2 * √ns / (√π * hs * vs))) ns / qs = 1 / Cs + 1 / (2 * Cqs) := by
  subst eCqs
  have hder : HasDerivAt (fun ns ↦ qs * ns / Cs + qs * ns / (2 * qs ^ 2 * √ns / (√π * hs * vs))) _ ns :=
    (((hasDerivAt_id' _).const_mul qs).div_const Cs).fun_add (((hasDerivAt_id' _).const_mul qs).fun_div ((((hasDerivAt_id' _).sqrt (by positivity)).const_mul (2 * qs ^ 2)).div_const (√π * hs * vs)) (by positivity))
  rw [hder.deriv]
  grind

/-- For a scaled gate voltage u > 0, the scaled density fr = (√(1 + 2u) − 1)²/2 equals 1 + u − √(1 + 2u). -/
theorem scaled_density_expanded_form (u fr : ℝ) (hu : 0 < u) (efr : fr = (√(1 + 2 * u) - 1) ^ 2 / 2) :
    fr = 1 + u - √(1 + 2 * u) := by
  subst efr
  grind

end GateVoltageAndElectronDensityIn
